import Mathlib

/-!
# Layer thicknesses and volume change in silicide formation

A metal M and silicon react in planar layers of fixed area to form MSiₓ; atoms are conserved and molar volumes are constant. VM and VSi are the volumes per mole of atoms in the metal and in silicon, Vs that per mole of MSiₓ. Per unit thickness of metal consumed, rSi is the silicon thickness consumed and rs the silicide thickness formed. dl is the volume change divided by the volume of the reactants consumed. hM is the initial metal thickness, uc the metal thickness consumed, and z3 the free surface's height above the initial metal/silicon interface, with the deep silicon at rest. hS is the initial thickness of a finite silicon layer. An intermediate silicide MSi_w has molar volume Vy. gM and gSi are the molar masses of metal and silicon.
-/

open Real

namespace LayerThicknessesAndVolumeChangeIn

/-- The ratio of silicide volume to consumed reactant volume, 1 + dl, equals the silicide thickness formed divided by the combined thickness of metal and silicon consumed. -/
theorem volume_change_from_thickness_ratios (x VM VSi Vs dl rSi rs : ℝ) (hx : 0 < x) (hVM : 0 < VM) (hVSi : 0 < VSi) (hVs : 0 < Vs)
    (edl : dl = Vs / (VM + x * VSi) - 1) (erSi : rSi = x * VSi / VM) (ers : rs = Vs / VM) :
    1 + dl = rs / (1 + rSi) := by
  subst ers erSi edl
  field_simp
  ring

/-- The displacement of the free surface equals the fractional volume change times the combined thickness of metal and silicon consumed. -/
theorem free_surface_displacement (x VM VSi Vs hM uc dl rSi rs z3 : ℝ) (hx : 0 < x) (hVM : 0 < VM) (hVSi : 0 < VSi)
    (hVs : 0 < Vs) (hhM : 0 < hM) (huc : 0 < uc) (edl : dl = Vs / (VM + x * VSi) - 1)
    (erSi : rSi = x * VSi / VM) (ers : rs = Vs / VM) (ez3 : z3 = hM + (rs - rSi - 1) * uc) :
    z3 - hM = dl * (1 + rSi) * uc := by
  subst ez3 ers erSi edl
  field_simp
  ring

/-- When the silicon layer is used up, the thickness of the remaining metal plus that of the silicide equals the initial stack thickness plus dl times the combined thickness consumed. -/
theorem final_thickness_when_silicon_is_used_up (x VM VSi Vs hM hS dl rSi : ℝ) (hx : 0 < x) (hVM : 0 < VM) (hVSi : 0 < VSi)
    (hVs : 0 < Vs) (hhM : 0 < hM) (hhS : 0 < hS) (edl : dl = Vs / (VM + x * VSi) - 1)
    (erSi : rSi = x * VSi / VM) :
    hM - hS * VM / (x * VSi) + Vs * hS / (x * VSi) = hM + hS + dl * (1 + rSi) * hS / rSi := by
  subst erSi edl
  field_simp
  ring

/-- If MSi_w forms first and is then converted to MSiₓ, the total silicon thickness consumed per unit metal thickness is rSi, the same as for direct formation. -/
theorem silicon_consumed_via_intermediate_silicide (x VM VSi w Vy rSi : ℝ) (hx : 0 < x) (hVM : 0 < VM) (hVSi : 0 < VSi) (hw : 0 < w)
    (hVy : 0 < Vy) (erSi : rSi = x * VSi / VM) :
    w * VSi / VM + Vy / VM * ((x - w) * VSi / Vy) = rSi := by
  subst erSi
  field_simp
  ring

/-- Per unit thickness of metal consumed, the masses per area of the consumed metal and silicon add up to the mass per area of the silicide formed. -/
theorem mass_per_area_balance (x VM VSi Vs gM gSi rSi rs : ℝ) (hx : 0 < x) (hVM : 0 < VM) (hVSi : 0 < VSi)
    (hVs : 0 < Vs) (hgM : 0 < gM) (hgSi : 0 < gSi) (erSi : rSi = x * VSi / VM)
    (ers : rs = Vs / VM) :
    gM / VM + gSi / VSi * rSi = (gM + x * gSi) / Vs * rs := by
  subst ers erSi
  field_simp

/-- The derivative of the fractional volume change with respect to the molar volume of the silicide is (1 + dl)/Vs. -/
theorem deriv_volume_change_silicide_volume (x VM VSi Vs dl : ℝ) (hx : 0 < x) (hVM : 0 < VM) (hVSi : 0 < VSi) (hVs : 0 < Vs)
    (edl : dl = Vs / (VM + x * VSi) - 1) :
    deriv (fun Vs ↦ Vs / (VM + x * VSi) - 1) Vs = (1 + dl) / Vs := by
  subst edl
  have hder : HasDerivAt (fun Vs ↦ Vs / (VM + x * VSi) - 1) _ Vs :=
    ((hasDerivAt_id' _).div_const (VM + x * VSi)).sub_const 1
  rw [hder.deriv]
  field_simp
  ring

/-- The derivative of the fractional volume change with respect to the molar volume of the metal is −(1 + dl)/(VM + x·VSi). -/
theorem deriv_volume_change_metal_volume (x VM VSi Vs dl : ℝ) (hx : 0 < x) (hVM : 0 < VM) (hVSi : 0 < VSi) (hVs : 0 < Vs)
    (edl : dl = Vs / (VM + x * VSi) - 1) :
    deriv (fun VM ↦ Vs / (VM + x * VSi) - 1) VM = (-(1 + dl)) / (VM + x * VSi) := by
  subst edl
  have hder : HasDerivAt (fun VM ↦ Vs / (VM + x * VSi) - 1) _ VM :=
    ((hasDerivAt_const _ Vs).fun_div ((hasDerivAt_id' _).add_const (x * VSi)) (by positivity)).sub_const 1
  rw [hder.deriv]
  field_simp
  ring

/-- The derivative of the fractional volume change with respect to the molar volume of silicon is −x·(1 + dl)/(VM + x·VSi). -/
theorem deriv_volume_change_silicon_volume (x VM VSi Vs dl : ℝ) (hx : 0 < x) (hVM : 0 < VM) (hVSi : 0 < VSi) (hVs : 0 < Vs)
    (edl : dl = Vs / (VM + x * VSi) - 1) :
    deriv (fun VSi ↦ Vs / (VM + x * VSi) - 1) VSi = (-x) * (1 + dl) / (VM + x * VSi) := by
  subst edl
  have hder : HasDerivAt (fun VSi ↦ Vs / (VM + x * VSi) - 1) _ VSi :=
    ((hasDerivAt_const _ Vs).fun_div (((hasDerivAt_id' _).const_mul x).const_add VM) (by positivity)).sub_const 1
  rw [hder.deriv]
  field_simp
  ring

end LayerThicknessesAndVolumeChangeIn
